import Mathlib

/-!
# Composition dependence of the X-ray absorption correction for a SiGe film

In X-ray microanalysis of a uniform SiGe film, the Ge/Si weight ratio r is found from the Ge K and Si K line intensities and corrected for absorption in the film. The variable l is ln r, so the weight fractions are C_Ge = exp l / (1 + exp l) and C_Si = 1 / (1 + exp l).

For each line, χ = μρt/sin θ, with the film's mass absorption coefficient μ, density ρ, thickness t and take-off angle θ from the film plane. The coefficients μ are weight-fraction averages, and ρt and θ are held fixed. Then χ_Si − χ_Ge = D0 + D1·C_Ge, where D0 is this difference for pure Si and D1 is its value for pure Ge minus its value for pure Si. To first order in χ, the correction adds −δ = −(χ_Si − χ_Ge)/2 to the logarithm of the uncorrected ratio.
-/

open Real

namespace CompositionDependenceOfTheXRay

/-- The derivative of the Ge weight fraction with respect to the logarithm of the Ge/Si weight ratio is the product of the two weight fractions, C_Ge·C_Si. -/
theorem deriv_ge_weight_fraction_wrt_log_ratio (l : ℝ) :
    deriv (fun l ↦ exp l / (1 + exp l)) l = exp l / (1 + exp l) ^ 2 := by
  have hder : HasDerivAt (fun l ↦ exp l / (1 + exp l)) _ l :=
    (hasDerivAt_id' _).exp.fun_div ((hasDerivAt_id' _).exp.const_add 1) (by positivity)
  rw [hder.deriv]
  ring

/-- The derivative of the first-order absorption correction −δ with respect to the logarithm of the weight ratio at which it is evaluated is −(D1/2)·C_Ge·C_Si. -/
theorem deriv_first_order_absorption_correction_wrt_log_ratio (l D0 D1 : ℝ) :
    deriv (fun l ↦ (-(D0 + D1 * exp l / (1 + exp l))) / 2) l = (-D1) / 2 * exp l / (1 + exp l) ^ 2 := by
  have hder : HasDerivAt (fun l ↦ (-(D0 + D1 * exp l / (1 + exp l))) / 2) _ l :=
    ((((hasDerivAt_id' _).exp.const_mul D1).fun_div ((hasDerivAt_id' _).exp.const_add 1) (by positivity)).const_add D0).fun_neg.div_const 2
  rw [hder.deriv]
  ring

end CompositionDependenceOfTheXRay
